import Mathlib

/-!
# Apparent and true tunnelling rates behind a slow charge detector

The charge n of a quantum dot switches from 0 to 1 at rate a and from 1 to 0 at rate b. A detector's record m copies the charge at rate D whenever m ≠ n and otherwise does not switch. All three rates are positive and constant. The decay constants λ of a recorded dwell in m = 0 solve λ² − (a + b + D)λ + aD = 0.

The apparent rates fa and fb are the inverse mean dwell times in m = 0 and m = 1. Their expressions fa = aD/(a + b + D) and fb = bD/(a + b + D) are taken as premises. The symbol x is the stationary probability of (n = 0, m = 1), with its value also taken as a premise; x(a + D)/b is that of (n = 1, m = 1).
-/

open Real

namespace ApparentAndTrueTunnellingRatesBehind

/-- The discriminant (a + b + D)² − 4aD of the equation for the decay constants equals (a − D)² + b² + 2b(a + D). -/
theorem decay_discriminant_eq_sum_of_terms (a b D : ℝ) (ha : 0 < a) (hb : 0 < b) (hD : 0 < D) :
    (a + b + D) ^ 2 - 4 * a * D = (a - D) ^ 2 + b ^ 2 + 2 * b * (a + D) := by
  ring

/-- With x = ab/((a + b)(a + b + D)), the two contributions x and x(a + D)/b to the stationary probability of m = 1 add up to a/(a + b), the stationary probability of charge n = 1. -/
theorem record_occupation_eq_charge_occupation (a b D x : ℝ) (ha : 0 < a) (hb : 0 < b) (hD : 0 < D)
    (ex : x = a * b / ((a + b) * (a + b + D))) :
    x + x * (a + D) / b = a / (a + b) := by
  subst ex
  field_simp
  ring

/-- The true rate a for 0 → 1 is recovered from the apparent rates as fa·D/(D − fa − fb), given that the denominator is nonzero. -/
theorem true_filling_rate_from_apparent_rates (a b D fa fb : ℝ) (ha : 0 < a) (hb : 0 < b) (hD : 0 < D) (hne : D - fa - fb ≠ 0)
    (efa : fa = a * D / (a + b + D)) (efb : fb = b * D / (a + b + D)) :
    fa * D / (D - fa - fb) = a := by
  subst efb efa
  grind

/-- The true rate b for 1 → 0 is recovered from the apparent rates as fb·D/(D − fa − fb), given that the denominator is nonzero. -/
theorem true_emptying_rate_from_apparent_rates (a b D fa fb : ℝ) (ha : 0 < a) (hb : 0 < b) (hD : 0 < D) (hne : D - fa - fb ≠ 0)
    (efa : fa = a * D / (a + b + D)) (efb : fb = b * D / (a + b + D)) :
    fb * D / (D - fa - fb) = b := by
  subst efb efa
  grind

end ApparentAndTrueTunnellingRatesBehind
